import Mathlib

/-!
# Basis-set extrapolation of the on-top pair density and the energy of a model H⁻ ion

Two electrons are bound to a fixed nucleus (atomic units). For a basis of N orbitals, with h = N^(−1/3), the leading errors scale as h³ for the energy and h for the on-top pair density. hx and hy are h at basis levels X and Y. From values Gx and Gy, inverse-cubic extrapolation estimates the limit G as (hy³·Gx−hx³·Gy)/(hy³−hx³).

H⁻ is modelled by exp(−z(r₁+r₂))·f with f = 1+r/2. Here z is the orbital exponent, r₁ and r₂ are the electron–nucleus distances, and r is the interelectronic distance. With U = 1/r₁+1/r₂, these averages over the normalised density proportional to exp(−2z(r₁+r₂)) are taken as given: S = ⟨f²⟩ = 1+35/(16z)+3/(2z²), ⟨f²U⟩ = 2z+15/4+9/(4z) and ⟨f²/r⟩ = 5z/8+1+35/(64z). The model energy times S is the sum of the kinetic term −z²S+z⟨f²U⟩+1/4, the nuclear attraction −⟨f²U⟩ and the electron repulsion ⟨f²/r⟩.
-/

open Real

namespace BasisSetExtrapolationOfTheOn

/-- For positive hx and hy, the identity (hy³·hx − hx³·hy)/(hy³ − hx³) = hx·hy·(hx + hy)/(hx² + hx·hy + hy²) holds in cross-multiplied form. For hx ≠ hy, the left quotient is the error, per unit a, that inverse-cubic extrapolation leaves in a quantity behaving as G + a·h. -/
theorem cubic_extrapolation_residual_cross_multiplied (hx hy : ℝ) (hhx : 0 < hx) (hhy : 0 < hy) :
    (hy ^ 3 * hx - hx ^ 3 * hy) * (hx ^ 2 + hx * hy + hy ^ 2) = hx * hy * (hx + hy) * (hy ^ 3 - hx ^ 3) := by
  ring

/-- For orbital exponent z > 0, the given kinetic, nuclear-attraction and electron-repulsion terms of the H⁻ model add up to z² + 3z/16 − 7/4 − 109/(64z), the expression for the model energy times S. -/
theorem hydride_model_energy_terms_sum (z : ℝ) (hz : 0 < z) :
    (-z ^ 2) * (1 + 35 / (16 * z) + 3 / (2 * z ^ 2)) + (z - 1) * (2 * z + 15 / 4 + 9 / (4 * z)) + 1 / 4 + 5 * z / 8 + 1 + 35 / (64 * z) = z ^ 2 + 3 * z / 16 - 7 / 4 - 109 / (64 * z) := by
  field_simp
  ring

end BasisSetExtrapolationOfTheOn
